# A single attractive site on an infinite tight-binding chain binds one state below the band, at energy $-\sqrt{U^2+4t^2}$

An electron hops along an infinite chain with amplitude $-t$, $t>0$, and one site, $n=0$, has its on-site energy shifted by $U<0$ from the common value on the other sites, which is taken as zero. However weak the attraction, the electron should be trapped in a state $\psi_n=r^{|n|}$ with $0<r<1$, at energy $-\sqrt{U^2+4t^2}$, below the band edge $-2t$. I would like to see this made rigorous and machine-checked, preferably with a proof that no other state lies down there. How does that go?

## Two equations fix the decay and the energy

The Hamiltonian acts as

$$(H\psi)_n=-t(\psi_{n+1}+\psi_{n-1})+U\delta_{n0}\psi_n .$$

Insert $\psi_n=r^{|n|}$ into $H\psi=E\psi$. The equation at $n=0$, and the one at every other site, become

$$2tr=U-E,\qquad t(r^2+1)=-Er .$$

Eliminating $E$ gives $tr^2-Ur-t=0$, whose positive root is

$$r=\frac{U+\sqrt{U^2+4t^2}}{2t},\qquad\text{so}\qquad E=U-2tr=-\sqrt{U^2+4t^2}.$$

Since $\sqrt{U^2+4t^2}>-U$, we have $r>0$. Since $(2t-U)^2=U^2+4t^2-4tU>U^2+4t^2$, we have $r<1$. Finally, $U^2>0$ gives $E<-2t$.

For the norm, sum a geometric series on each side and use $t(1-r^2)=-Ur$:

$$\sum_n r^{2|n|}=\frac{1+r^2}{1-r^2}=\frac{-Er}{-Ur}=\frac{E}{U}.$$

The normalised state is therefore $\sqrt{U/E}\,r^{|n|}$, and the electron sits on the impurity with probability $U/E=|U|/\sqrt{U^2+4t^2}$.

## Nothing else is bound below the band

Now let $U$ be any real number and $\varphi$ a bound state with $E<-2t$. The equation $t(s^2+1)=-Es$ has two positive roots with product $1$ and sum $-E/t>2$; let $s$ be the one in $(0,1)$. Away from the impurity,

$$s(\varphi_{n+1}+\varphi_{n-1})=(s^2+1)\varphi_n .$$

On the right half-line put $a_n=\varphi_n$ and $d_n=a_{n+1}-sa_n$. The recursion gives $sd_{n+1}=d_n$, hence $s^nd_n=d_0$. Square-summability forces $a_n\to0$, so the left side tends to zero and $d_0=0$. Every $d_n$ then vanishes, and $a_n=a_0s^n$. The left half-line is the same, so $\varphi_n=\varphi_0s^{|n|}$, with $\varphi_0\neq0$ because $\varphi\neq0$.

The equation at site $0$ now reads $U-E=2ts$. Multiplying by $s$ and using the equation for $s$ gives $Us=t(s^2-1)<0$, so $U<0$. Also

$$U^2=(E+2ts)^2=E^2+4tsE+4t^2s^2=E^2-4t^2,$$

which fixes $E=-\sqrt{U^2+4t^2}$, and then $s=r$.

## What the Lean statements say

`hamiltonian` is the formula for $H$ above, applied to arbitrary amplitudes `ℤ → ℂ`. `IsBoundState` asks for a nonzero, square-summable solution at every site, with real energy. `boundEnergy` and `decayRatio` are the closed forms for $E$ and $r$, and `boundState` is the unnormalised $r^{|n|}$.

`impurity_bound_state` gives the bound state for $t>0$, $U<0$, and `boundState_norm` its squared norm. `bound_state_unique` is the converse for any real $U$, and `exists_bound_state_iff` concludes that a bound state below $-2t$ exists exactly when $U<0$.

The band enters only through the number $-2t$, the minimum of the free dispersion $-2t\cos k$; the file does not construct $H$ as an operator on $\ell^2$ or compute its spectrum. Energies at or above $-2t$ are not treated. For one non-interacting electron and one altered site, the formula supplies an exact energy with which diagonalisations of long finite chains can be compared, provided that the altered site lies many decay lengths $1/|\ln r|$ from both ends.

```lean
import Mathlib

open Filter Topology

namespace ChainImpurityBoundState

noncomputable section

/-- The chain Hamiltonian with hopping `-t` between neighbours and potential `U` at site `0`. -/
def hamiltonian (t U : ℝ) (ψ : ℤ → ℂ) (n : ℤ) : ℂ :=
  -(t : ℂ) * (ψ (n + 1) + ψ (n - 1)) + if n = 0 then (U : ℂ) * ψ n else 0

/-- A bound state of energy `E`: a nonzero square-summable solution of `H φ = E φ`. -/
def IsBoundState (t U E : ℝ) (φ : ℤ → ℂ) : Prop :=
  φ ≠ 0 ∧ (Summable fun n => ‖φ n‖ ^ 2) ∧ ∀ n, hamiltonian t U φ n = (E : ℂ) * φ n

/-- The energy `-√(U² + 4t²)`. -/
def boundEnergy (t U : ℝ) : ℝ := -Real.sqrt (U ^ 2 + 4 * t ^ 2)

/-- The number `r = (U + √(U² + 4t²)) / (2t)`, for `t ≠ 0`. -/
def decayRatio (t U : ℝ) : ℝ := (U + Real.sqrt (U ^ 2 + 4 * t ^ 2)) / (2 * t)

/-- The amplitude `ψ_n = r^|n|`, with `r = decayRatio t U`. -/
def boundState (t U : ℝ) (n : ℤ) : ℂ := (decayRatio t U : ℂ) ^ n.natAbs

/-- The decay ratio solves the eigenvalue conditions at the impurity and away from it. -/
theorem decayRatio_equations {t : ℝ} (U : ℝ) (ht : 0 < t) :
    2 * t * decayRatio t U = U - boundEnergy t U ∧
      t * (decayRatio t U ^ 2 + 1) = -boundEnergy t U * decayRatio t U := by
  have hA : 2 * t * decayRatio t U = U - boundEnergy t U := by
    rw [decayRatio, boundEnergy, mul_div_cancel₀ _ (by positivity : 2 * t ≠ 0)]
    ring
  have hE : boundEnergy t U ^ 2 = U ^ 2 + 4 * t ^ 2 := by
    rw [boundEnergy, neg_sq, Real.sq_sqrt (by positivity)]
  refine ⟨hA, mul_left_cancel₀ (by positivity : 4 * t ≠ 0) ?_⟩
  linear_combination (2 * t * decayRatio t U + U + boundEnergy t U) * hA - hE

/-- For an attractive impurity the decay ratio lies strictly between `0` and `1`. -/
theorem decayRatio_mem {t U : ℝ} (ht : 0 < t) (hU : U < 0) :
    0 < decayRatio t U ∧ decayRatio t U < 1 := by
  have h1 : -U < Real.sqrt (U ^ 2 + 4 * t ^ 2) :=
    (Real.lt_sqrt (by linarith)).2 (by nlinarith [mul_pos ht ht])
  have h2 : Real.sqrt (U ^ 2 + 4 * t ^ 2) < 2 * t - U :=
    (Real.sqrt_lt' (by linarith)).2 (by nlinarith [mul_neg_of_pos_of_neg ht hU])
  exact ⟨div_pos (by linarith) (by linarith), (div_lt_one (by linarith)).2 (by linarith)⟩

/-- The squared norm of `r^|n|` is the ratio of the energy `-√(U² + 4t²)` to `U`. -/
theorem boundState_norm {t U : ℝ} (ht : 0 < t) (hU : U < 0) :
    HasSum (fun n => ‖boundState t U n‖ ^ 2) (boundEnergy t U / U) := by
  obtain ⟨r0, r1⟩ := decayRatio_mem ht hU
  obtain ⟨hA, hB⟩ := decayRatio_equations U ht
  have hn : ∀ n : ℤ, ‖boundState t U n‖ ^ 2 = (decayRatio t U ^ 2) ^ n.natAbs := by
    intro n
    rw [boundState, norm_pow, Complex.norm_real, Real.norm_of_nonneg r0.le]
    ring
  set r := decayRatio t U
  have hr : r ^ 2 < 1 := by nlinarith
  have hne : 1 - r ^ 2 ≠ 0 := by linarith
  -- one geometric series for each half of the chain
  have g := hasSum_geometric_of_lt_one (sq_nonneg r) hr
  have h1 : HasSum (fun n : ℕ => ‖boundState t U (n : ℤ)‖ ^ 2) (1 - r ^ 2)⁻¹ := by
    simpa only [hn, Int.natAbs_natCast] using g
  have h2 : HasSum (fun n : ℕ => ‖boundState t U (-((n : ℤ) + 1))‖ ^ 2)
      (r ^ 2 * (1 - r ^ 2)⁻¹) := by
    have e : (fun n : ℕ => ‖boundState t U (-((n : ℤ) + 1))‖ ^ 2)
        = fun n : ℕ => r ^ 2 * (r ^ 2) ^ n := by
      funext n
      rw [hn, show (-((n : ℤ) + 1)).natAbs = n + 1 by omega]
      ring
    rw [e]
    exact g.mul_left (r ^ 2)
  have hv : boundEnergy t U * (1 - r ^ 2) = U * (1 + r ^ 2) := by
    apply mul_left_cancel₀ ht.ne'
    linear_combination (boundEnergy t U - U) * hB - boundEnergy t U * r * hA
  have hq : boundEnergy t U / U = (1 - r ^ 2)⁻¹ + r ^ 2 * (1 - r ^ 2)⁻¹ := by
    have : boundEnergy t U / U = (1 + r ^ 2) / (1 - r ^ 2) := by
      rw [div_eq_div_iff hU.ne hne]
      linear_combination hv
    rw [this]
    ring
  rw [hq]
  exact HasSum.of_nat_of_neg_add_one h1 h2

/-- An attractive impurity binds the state `r^|n|`, with `0 < r < 1`, at the energy
`-√(U² + 4t²)`, which lies below `-2t`. -/
theorem impurity_bound_state {t U : ℝ} (ht : 0 < t) (hU : U < 0) :
    (0 < decayRatio t U ∧ decayRatio t U < 1) ∧
      IsBoundState t U (boundEnergy t U) (boundState t U) ∧ boundEnergy t U < -(2 * t) := by
  obtain ⟨hA, hB⟩ := decayRatio_equations U ht
  have hA' : 2 * (t : ℂ) * decayRatio t U = U - boundEnergy t U := by exact_mod_cast hA
  have hB' : (t : ℂ) * ((decayRatio t U : ℂ) ^ 2 + 1)
      = -(boundEnergy t U : ℂ) * decayRatio t U := by exact_mod_cast hB
  refine ⟨decayRatio_mem ht hU, ⟨?_, (boundState_norm ht hU).summable, ?_⟩, ?_⟩
  · intro h
    have h0 := congrFun h 0
    simp [boundState] at h0
  · intro n
    rcases lt_trichotomy n 0 with hn | rfl | hn
    · obtain ⟨k, rfl⟩ : ∃ k : ℕ, n = -((k : ℤ) + 1) := ⟨(-n - 1).toNat, by omega⟩
      rw [hamiltonian, if_neg hn.ne, boundState, boundState, boundState,
        show (-((k : ℤ) + 1) + 1).natAbs = k by omega,
        show (-((k : ℤ) + 1) - 1).natAbs = k + 2 by omega,
        show (-((k : ℤ) + 1)).natAbs = k + 1 by omega]
      linear_combination (-(decayRatio t U : ℂ) ^ k) * hB'
    · rw [hamiltonian, if_pos rfl, boundState, boundState, boundState,
        show ((0 : ℤ) + 1).natAbs = 1 from rfl, show ((0 : ℤ) - 1).natAbs = 1 from rfl,
        show (0 : ℤ).natAbs = 0 from rfl]
      linear_combination -hA'
    · obtain ⟨k, rfl⟩ : ∃ k : ℕ, n = (k : ℤ) + 1 := ⟨(n - 1).toNat, by omega⟩
      rw [hamiltonian, if_neg hn.ne', boundState, boundState, boundState,
        show ((k : ℤ) + 1 + 1).natAbs = k + 2 by omega,
        show ((k : ℤ) + 1 - 1).natAbs = k by omega,
        show ((k : ℤ) + 1).natAbs = k + 1 by omega]
      linear_combination (-(decayRatio t U : ℂ) ^ k) * hB'
  · have : 2 * t < Real.sqrt (U ^ 2 + 4 * t ^ 2) :=
      (Real.lt_sqrt (by linarith)).2 (by nlinarith [mul_pos_of_neg_of_neg hU hU])
    rw [boundEnergy]
    linarith

/-- On a half-line, a square-summable solution of the free recursion with characteristic roots `s`
and `1/s`, `0 < s < 1`, is `a n = a 0 * s ^ n`. -/
theorem halfline_decay {s : ℝ} (s0 : 0 < s) (s1 : s < 1) {a : ℕ → ℂ}
    (hs : Summable fun n => ‖a n‖ ^ 2)
    (h : ∀ n, (s : ℂ) * (a (n + 2) + a n) = ((s : ℂ) ^ 2 + 1) * a (n + 1)) (n : ℕ) :
    a n = a 0 * (s : ℂ) ^ n := by
  have hsc : (s : ℂ) ≠ 0 := by exact_mod_cast s0.ne'
  have ha : Tendsto a atTop (𝓝 0) := by
    have h3 := hs.tendsto_atTop_zero.sqrt
    simp only [Real.sqrt_sq (norm_nonneg _), Real.sqrt_zero] at h3
    exact tendsto_zero_iff_norm_tendsto_zero.2 h3
  -- the growing component is conserved up to the factor `s ^ n`
  have hd : ∀ n, (s : ℂ) ^ n * (a (n + 1) - s * a n) = a 1 - s * a 0 := by
    intro n
    induction n with
    | zero => simp
    | succ n ih => linear_combination (s : ℂ) ^ n * h n + ih
  have hp : Tendsto (fun n : ℕ => (s : ℂ) ^ n) atTop (𝓝 0) := by
    apply tendsto_pow_atTop_nhds_zero_of_norm_lt_one
    rwa [Complex.norm_real, Real.norm_of_nonneg s0.le]
  have hl := hp.mul ((ha.comp (tendsto_add_atTop_nat 1)).sub (ha.const_mul (s : ℂ)))
  have hz : a 1 - s * a 0 = 0 := by
    have hc : Tendsto (fun _ : ℕ => a 1 - s * a 0) atTop (𝓝 (0 * (0 - (s : ℂ) * 0))) :=
      hl.congr hd
    simpa using tendsto_nhds_unique tendsto_const_nhds hc
  induction n with
  | zero => simp
  | succ n ih =>
    have h1 := (mul_eq_zero.1 ((hd n).trans hz)).resolve_left (pow_ne_zero n hsc)
    linear_combination h1 + (s : ℂ) * ih

/-- Any bound state below `-2t` requires `U < 0`, has energy `-√(U² + 4t²)` and is a
multiple of `r^|n|`. -/
theorem bound_state_unique {t U E : ℝ} (ht : 0 < t) (hE : E < -(2 * t)) {φ : ℤ → ℂ}
    (hφ : IsBoundState t U E φ) :
    U < 0 ∧ E = boundEnergy t U ∧ ∀ n, φ n = φ 0 * boundState t U n := by
  obtain ⟨hne, hsum, h⟩ := hφ
  -- write the energy through a decaying exponential
  obtain ⟨s, s0, s1, hs⟩ : ∃ s : ℝ, 0 < s ∧ s < 1 ∧ t * (s ^ 2 + 1) = -E * s := by
    obtain ⟨q, q1, q2, q3⟩ : ∃ q : ℝ, q < -E ∧ -E - 2 * t < q ∧ q ^ 2 = E ^ 2 - 4 * t ^ 2 :=
      ⟨Real.sqrt (E ^ 2 - 4 * t ^ 2),
        (Real.sqrt_lt' (by linarith)).2 (by nlinarith [mul_pos ht ht]),
        (Real.lt_sqrt (by linarith)).2 (by nlinarith),
        Real.sq_sqrt (by nlinarith)⟩
    refine ⟨(-E - q) / (2 * t), div_pos (by linarith)
      (by linarith), (div_lt_one (by linarith)).2 (by linarith), ?_⟩
    field_simp
    linear_combination q3
  have hsc : (t : ℂ) * ((s : ℂ) ^ 2 + 1) = -(E : ℂ) * s := by exact_mod_cast hs
  have htc : (t : ℂ) ≠ 0 := by exact_mod_cast ht.ne'
  have key : ∀ n : ℤ, n ≠ 0 →
      (s : ℂ) * (φ (n + 1) + φ (n - 1)) = ((s : ℂ) ^ 2 + 1) * φ n := by
    intro n hn
    have h1 := h n
    rw [hamiltonian, if_neg hn] at h1
    apply mul_left_cancel₀ htc
    linear_combination (-(s : ℂ)) * h1 - φ n * hsc
  have hR : ∀ n : ℕ, φ (n : ℤ) = φ 0 * (s : ℂ) ^ n := by
    refine halfline_decay s0 s1 (a := fun n : ℕ => φ (n : ℤ))
      (hsum.comp_injective (i := fun n : ℕ => (n : ℤ)) (fun a b hab => by
        simpa using hab)) (fun n => ?_)
    have k := key ((n : ℤ) + 1) (by omega)
    rw [show (n : ℤ) + 1 + 1 = ((n + 2 : ℕ) : ℤ) by omega,
      show (n : ℤ) + 1 - 1 = (n : ℤ) by omega] at k
    exact k
  have hL : ∀ n : ℕ, φ (-(n : ℤ)) = φ 0 * (s : ℂ) ^ n := by
    refine halfline_decay s0 s1 (a := fun n : ℕ => φ (-(n : ℤ)))
      (hsum.comp_injective (i := fun n : ℕ => -(n : ℤ)) (fun a b hab => by
        simpa using hab)) (fun n => ?_)
    have k := key (-((n + 1 : ℕ) : ℤ)) (by omega)
    rw [show -((n + 1 : ℕ) : ℤ) + 1 = -(n : ℤ) by omega,
      show -((n + 1 : ℕ) : ℤ) - 1 = -((n + 2 : ℕ) : ℤ) by omega] at k
    linear_combination k
  have hall : ∀ n : ℤ, φ n = φ 0 * (s : ℂ) ^ n.natAbs := by
    intro n
    rcases Int.natAbs_eq n with e | e
    · exact (congrArg φ e).trans (hR n.natAbs)
    · exact (congrArg φ e).trans (hL n.natAbs)
  have h0 : φ 0 ≠ 0 := by
    intro hz
    apply hne
    funext n
    rw [hall n, hz, zero_mul, Pi.zero_apply]
  -- the equation at the impurity fixes `s`
  have hU : U - E = 2 * t * s := by
    have h1 := h 0
    rw [hamiltonian, if_pos rfl, hall (0 + 1), hall (0 - 1),
      show ((0 : ℤ) + 1).natAbs = 1 from rfl, show ((0 : ℤ) - 1).natAbs = 1 from rfl] at h1
    have h2 : (U : ℂ) - E = 2 * t * s := by
      apply mul_left_cancel₀ h0
      linear_combination h1
    exact_mod_cast h2
  have hsq : U ^ 2 + 4 * t ^ 2 = E ^ 2 := by
    linear_combination (U + E + 2 * t * s) * hU + 4 * t * hs
  have hEb : E = boundEnergy t U := by
    rw [boundEnergy, hsq, Real.sqrt_sq_eq_abs, abs_of_neg (by linarith), neg_neg]
  have hr : s = decayRatio t U := by
    apply mul_left_cancel₀ (by positivity : 2 * t ≠ 0)
    rw [(decayRatio_equations U ht).1, ← hEb, hU]
  refine ⟨?_, hEb, fun n => ?_⟩
  · have h1 : U * s = t * (s ^ 2 - 1) := by linear_combination s * hU + hs
    have h2 : t * (s ^ 2 - 1) < 0 := mul_neg_of_pos_of_neg ht (by nlinarith)
    by_contra hn
    have h3 := mul_nonneg (not_lt.1 hn) s0.le
    linarith
  · rw [boundState, ← hr]
    exact hall n

/-- The chain has a bound state with energy below `-2t` exactly when `U < 0`. -/
theorem exists_bound_state_iff {t U : ℝ} (ht : 0 < t) :
    (∃ E φ, E < -(2 * t) ∧ IsBoundState t U E φ) ↔ U < 0 := by
  constructor
  · rintro ⟨E, φ, hE, hφ⟩
    exact (bound_state_unique ht hE hφ).1
  · intro hU
    obtain ⟨_, hb, hE⟩ := impurity_bound_state ht hU
    exact ⟨_, _, hE, hb⟩

end

end ChainImpurityBoundState
```

```lean
#print axioms ChainImpurityBoundState.impurity_bound_state
#print axioms ChainImpurityBoundState.exists_bound_state_iff
```

```
'ChainImpurityBoundState.impurity_bound_state' depends on axioms: [propext, Classical.choice, Quot.sound]
'ChainImpurityBoundState.exists_bound_state_iff' depends on axioms: [propext, Classical.choice, Quot.sound]
```

## How the proof follows the calculation

`decayRatio_equations` proves the two conditions on $r$, and `decayRatio_mem` the bounds $0<r<1$. In `boundState_norm`, `HasSum.of_nat_of_neg_add_one` joins the series over $n\ge0$ to the one over $n\le-1$.

`impurity_bound_state` splits the sites into $n<0$, $n=0$ and $n>0$, so that $|n|$ becomes an explicit natural number; `linear_combination` then reduces each case to one of the two conditions.

`halfline_decay` is the argument with $d_n$: `hd` is the conserved quantity $s^nd_n$, and `hz` follows from uniqueness of limits. `bound_state_unique` constructs $s$, applies this lemma to `φ (n : ℤ)` and `φ (-(n : ℤ))`, and joins the halves in `hall`. There `hU` is the impurity equation, from which `hsq` obtains $E^2=U^2+4t^2$, `hEb` the energy with its sign, and `hr` the equality $s=r$.
